import Mathlib

/-!
# Diethylzinc delivery and dynamic range of a double-dilution line

Diethylzinc (DEZn) in hydrogen, with mole fraction y, is metered at flow Fs and mixed completely with pure hydrogen at flow Fd. A flow Fi of the mixture goes to the reactor, the rest to a vent. Flows are molar and steady, and no DEZn is lost, so the mixture has mole fraction y·Fs/(Fs + Fd) and the DEZn delivery is nsym = y·Fi·Fs/(Fs + Fd). A wrong formula, dividing by the added hydrogen alone, gives nwsym = y·Fi·Fs/Fd. Each flow controller has turndown r, its largest flow divided by its smallest: Fs and Fd range from Sf/r to the full scale Sf, and Fi from Jf/r to the full scale Jf. The rich setting is Fs = Sf, Fd = Sf/r, Fi = Jf; the lean setting is Fs = Sf/r, Fd = Sf, Fi = Jf/r.
-/

open Real

namespace DiethylzincDeliveryAndDynamicRangeOf

/-- The wrong formula y·Fi·Fs/Fd gives r³ for the ratio of the delivery at the rich setting to that at the lean setting. -/
theorem wrong_formula_rich_to_lean_ratio_eq_turndown_cubed (Sf Jf r y : ℝ) (hSf : 0 < Sf) (hJf : 0 < Jf) (hr : 0 < r) (hy : 0 < y) :
    y * Jf * Sf / (Sf / r) / (y * (Jf / r) * (Sf / r) / Sf) = r ^ 3 := by
  field_simp

/-- At fixed dilution flow Fd, the derivative of the mixing factor Fs/(Fs + Fd) with respect to the source flow Fs is Fd/(Fs + Fd)². -/
theorem mixing_factor_deriv_source_flow (Fs Fd : ℝ) (hFs : 0 < Fs) (hFd : 0 < Fd) :
    deriv (fun Fs ↦ Fs / (Fs + Fd)) Fs = Fd / (Fs + Fd) ^ 2 := by
  have hder : HasDerivAt (fun Fs ↦ Fs / (Fs + Fd)) _ Fs :=
    (hasDerivAt_id' _).fun_div ((hasDerivAt_id' _).add_const Fd) (by positivity)
  rw [hder.deriv]
  ring

/-- At fixed source flow Fs, the derivative of the mixing factor Fs/(Fs + Fd) with respect to the dilution flow Fd is −Fs/(Fs + Fd)². -/
theorem mixing_factor_deriv_dilution_flow (Fs Fd : ℝ) (hFs : 0 < Fs) (hFd : 0 < Fd) :
    deriv (fun Fd ↦ Fs / (Fs + Fd)) Fd = (-Fs) / (Fs + Fd) ^ 2 := by
  have hder : HasDerivAt (fun Fd ↦ Fs / (Fs + Fd)) _ Fd :=
    (hasDerivAt_const _ Fs).fun_div ((hasDerivAt_id' _).const_add Fs) (by positivity)
  rw [hder.deriv]
  ring

/-- With the correct formula y·Fi·Fs/(Fs + Fd), the ratio of the delivery at the rich setting to that at the lean setting is r². -/
theorem rich_to_lean_delivery_ratio_eq_turndown_squared (Sf Jf r y : ℝ) (hSf : 0 < Sf) (hJf : 0 < Jf) (hr : 0 < r) (hy : 0 < y) :
    y * Jf * Sf / (Sf + Sf / r) / (y * (Jf / r) * (Sf / r) / (Sf / r + Sf)) = r ^ 2 := by
  field_simp
  ring

/-- When the dilution flow is set so that the total flow Fs + Fd equals Sf·(1 + 1/r), the delivery is y·r·Fi·Fs/((r + 1)·Sf). -/
theorem delivery_at_constant_total_flow (Fs Fi Sf r y : ℝ) (hFs : 0 < Fs) (hFi : 0 < Fi) (hSf : 0 < Sf) (hr : 0 < r) (hy : 0 < y)
    (hne : Fs + (Sf * (1 + 1 / r) - Fs) ≠ 0) :
    y * Fi * Fs / (Fs + (Sf * (1 + 1 / r) - Fs)) = y * r * Fi * Fs / ((r + 1) * Sf) := by
  field_simp
  ring

/-- At the same flow settings, the wrong formula overstates the delivery by the factor 1 + Fs/Fd. -/
theorem wrong_to_correct_delivery_ratio (Fs Fd Fi y nsym nwsym : ℝ) (hFs : 0 < Fs) (hFd : 0 < Fd) (hFi : 0 < Fi) (hy : 0 < y)
    (ensym : nsym = y * Fi * Fs / (Fs + Fd)) (enwsym : nwsym = y * Fi * Fs / Fd) :
    nwsym / nsym = 1 + Fs / Fd := by
  subst enwsym ensym
  field_simp
  ring

end DiethylzincDeliveryAndDynamicRangeOf
